import Mathlib

/-!
# Spin–orbit gap on the cones of a three-state intersection

Three spin doublets of an odd-electron molecule without magnetic field have the Hamiltonian h⊗I₂ + ΣₖλₖLₖ⊗σₖ, with spin-free part h, spin–orbit couplings λₖ, orbital angular momentum matrices Lₖ and Pauli matrices σₖ. On the cones h = s(mmᵀ − I₃/3), with m a real unit vector, two spin-free levels coincide at −s/3; for s > 0 they are the lowest two. Measured from −s/3, the coupled levels ε obey the level equation

ε² = g² + t(ε³ − Λ²ε + 2D), where t = 1/s.

In the theorems gg is g = √(Σₖλₖ²mₖ²), LL is Λ = √(Σₖλₖ²), and DD is D = λ₁λ₂λ₃; all three are assumed positive. For |s| ≫ Λ, epl and emi are the upper and lower energies ε of the split pair, to first order in t. Derivatives are taken with respect to t at t = 0.
-/

open Real

namespace SpinOrbitGapOnTheCones

/-- The square of the approximate upper level g + t((g² − Λ²)/2 + D/g) has derivative g³ − Λ²g + 2D with respect to t at t = 0. This is the factor ε³ − Λ²ε + 2D of the level equation at ε = g. -/
theorem upper_level_matches_level_equation_at_first_order (gg LL DD : ℝ) (hgg : 0 < gg) (hLL : 0 < LL) (hDD : 0 < DD) :
    deriv (fun t ↦ (gg + t * ((gg ^ 2 - LL ^ 2) / 2 + DD / gg)) ^ 2) 0 = gg ^ 3 - LL ^ 2 * gg + 2 * DD := by
  have hder : HasDerivAt (fun t ↦ (gg + t * ((gg ^ 2 - LL ^ 2) / 2 + DD / gg)) ^ 2) _ 0 :=
    (((hasDerivAt_id' _).mul_const ((gg ^ 2 - LL ^ 2) / 2 + DD / gg)).const_add gg).fun_pow 2
  rw [hder.deriv]
  grind

/-- The square of the approximate lower level −g + t((g² − Λ²)/2 − D/g) has derivative −g³ + Λ²g + 2D with respect to t at t = 0. This is the factor ε³ − Λ²ε + 2D of the level equation at ε = −g. -/
theorem lower_level_matches_level_equation_at_first_order (gg LL DD : ℝ) (hgg : 0 < gg) (hLL : 0 < LL) (hDD : 0 < DD) :
    deriv (fun t ↦ ((-gg) + t * ((gg ^ 2 - LL ^ 2) / 2 - DD / gg)) ^ 2) 0 = (-gg ^ 3) + LL ^ 2 * gg + 2 * DD := by
  have hder : HasDerivAt (fun t ↦ ((-gg) + t * ((gg ^ 2 - LL ^ 2) / 2 - DD / gg)) ^ 2) _ 0 :=
    (((hasDerivAt_id' _).mul_const ((gg ^ 2 - LL ^ 2) / 2 - DD / gg)).const_add (-gg)).fun_pow 2
  rw [hder.deriv]
  grind

/-- For t = 1/s > 0, the first-order expressions for the upper and lower levels of the pair differ by 2g + 2Dt/g. -/
theorem pair_gap_to_first_order_in_inverse_s (gg LL DD t emi epl : ℝ) (hgg : 0 < gg) (hLL : 0 < LL) (hDD : 0 < DD) (ht : 0 < t)
    (eemi : emi = (-gg) + t * ((gg ^ 2 - LL ^ 2) / 2 - DD / gg))
    (eepl : epl = gg + t * ((gg ^ 2 - LL ^ 2) / 2 + DD / gg)) :
    epl - emi = 2 * gg + 2 * DD * t / gg := by
  subst eepl eemi
  ring

end SpinOrbitGapOnTheCones
